import Mathlib

/-!
# Slowest decay rate of a three-state cycle with two rapidly exchanging states

A molecule moves among three states according to a master equation. The jumps 1 → 2 and 2 → 1 each have rate k/ε. The one-way jumps 2 → 3 and 3 → 1 each have rate k > 0, so detailed balance fails. Merging states 1 and 2 in local equilibrium gives two blocks with transfer rates k/2 and k, hence the decay rate κ = 3k/2. For 0 < ε < 1, the smallest nonzero decay rate of the full three-state system is λ(ε) = k[1 + 1/(1 + √(1 − ε))]. This expression is taken as given, and the theorems concern its value and slope at ε = 0, the limit of fast exchange. The dimensionless parameter ε is set to 0 in the first theorem and written ee in the second. The hypothesis hne says that the denominator is nonzero at ε = 0.
-/

open Real

namespace SlowestDecayRateOfAThree

/-- At ε = 0, the expression for the slowest decay rate λ(ε) equals 3k/2, the decay rate κ of the merged two-block model. -/
theorem decay_rate_at_zero_eq_merged_rate (k : ℝ) (hk : 0 < k) (hne : 1 + √(1 - 0) ≠ 0) :
    k * (1 + 1 / (1 + √(1 - 0))) = 3 * k / 2 := by
  ring

/-- The derivative with respect to ε of the expression for the slowest decay rate λ(ε) equals k/8 at ε = 0. -/
theorem decay_rate_slope_at_zero_eq_k_div_eight (k : ℝ) (hk : 0 < k) (hne : 1 + √(1 - 0) ≠ 0) :
    deriv (fun ee ↦ k * (1 + 1 / (1 + √(1 - ee)))) 0 = k / 8 := by
  have hder : HasDerivAt (fun ee ↦ k * (1 + 1 / (1 + √(1 - ee)))) _ 0 :=
    (((hasDerivAt_const _ 1).fun_div ((((hasDerivAt_id' _).const_sub 1).sqrt (by positivity)).const_add 1) (by positivity)).const_add 1).const_mul k
  rw [hder.deriv]
  ring

end SlowestDecayRateOfAThree
